import Mathlib

/-!
# Mack dissolution rate of a photoresist: doubling the transport coefficient and two-term approximations

A positive photoresist dissolves at a planar surface at constant temperature. In steady state, the developer's transport flux kd·(D − Ds) equals its surface reaction flux kr·Ds·xⁿ. Here kd and kr are the transport and reaction coefficients, D and Ds the bulk and surface developer concentrations, x the fraction of inhibitor converted by exposure, and n the reaction order. Each mole consumed removes a resist volume v.

The dissolution rate without the empirical floor is then r = vD/(1/kd + 1/(kr·xⁿ)), with two resistances in series. With the Damköhler number Da = kr·xⁿ/kd and the transport velocity R_D = v·kd·D, this reads r/R_D = Da/(1 + Da). Its two-term expansions are Da·(1 − Da) for small Da (reaction-limited) and 1 − 1/Da for large Da (transport-limited).

In the first theorem, y is xⁿ. In the other two, y is Da.
-/

open Real

namespace MackDissolutionRateOfAPhotoresist

/-- For positive kd, kr and y = xⁿ, the series resistance 1/kd + 1/(kr·y) divided by its value with kd doubled equals 2(1 + Da)/(2 + Da), where Da = kr·y/kd. This ratio is the factor by which doubling kd multiplies the rate r. -/
theorem rate_factor_on_doubling_transport_coefficient (y kd kr : ℝ) (hy : 0 < y) (hkd : 0 < kd) (hkr : 0 < kr) :
    (1 / kd + 1 / (kr * y)) / (1 / (2 * kd) + 1 / (kr * y)) = 2 * (1 + kr * y / kd) / (2 + kr * y / kd) := by
  field_simp
  ring

/-- For a Damköhler number y > 0, the two-term reaction-limited form y(1 − y) divided by the full normalised rate y/(1 + y) equals 1 − y². -/
theorem reaction_limited_two_term_form_over_full_rate (y : ℝ) (hy : 0 < y) :
    y * (1 - y) / (y / (1 + y)) = 1 - y ^ 2 := by
  field_simp
  ring

/-- For a Damköhler number y > 0, the two-term transport-limited form 1 − 1/y divided by the full normalised rate y/(1 + y) equals 1 − 1/y². -/
theorem transport_limited_two_term_form_over_full_rate (y : ℝ) (hy : 0 < y) :
    (1 - 1 / y) / (y / (1 + y)) = 1 - 1 / y ^ 2 := by
  field_simp
  ring

end MackDissolutionRateOfAPhotoresist
